import Mathlib

/-!
# Concentration and its gradient at the surface of a porous catalyst sphere

A dilute gas reacts irreversibly in a porous catalyst sphere of radius a, at steady state and uniform temperature. The rate per unit pellet volume is kc, where c is the concentration in the pore gas. The rate constant k and the effective diffusivity Dₑ are uniform. There is no film resistance, so c at the surface equals the bulk concentration c_b.

In the theorems, x = r/a is the distance r from the centre divided by the radius, and ph is the Thiele modulus φ = a√(k/Dₑ), which is positive. The balance of diffusion and reaction, with c finite at the centre, gives the profile ψ(x) = c/c_b = sinh(φx)/(x sinh φ). The theorems take this profile as given and evaluate it and its derivative with respect to x at the surface, x = 1.
-/

open Real

namespace ConcentrationAndItsGradientAtThe

/-- The profile ψ(x) = sinh(φx)/(x sinh φ) equals 1 at x = 1, so it meets the condition that the concentration at the pellet surface is the bulk concentration. -/
theorem concentration_profile_eq_one_at_surface (ph : ℝ) (hph : 0 < ph) :
    sinh (ph * 1) / (1 * sinh ph) = 1 := by
  field_simp

/-- At the pellet surface, the derivative of the profile ψ with respect to the scaled radial position x is ψ′(1) = φ coth φ − 1. -/
theorem concentration_gradient_at_surface (ph : ℝ) (hph : 0 < ph) :
    deriv (fun x ↦ sinh (ph * x) / (x * sinh ph)) 1 = ph * cosh ph / sinh ph - 1 := by
  have hder : HasDerivAt (fun x ↦ sinh (ph * x) / (x * sinh ph)) _ 1 :=
    ((hasDerivAt_id' _).const_mul ph).sinh.fun_div ((hasDerivAt_id' _).mul_const (sinh ph)) (by positivity)
  rw [hder.deriv]
  field_simp

end ConcentrationAndItsGradientAtThe
